import Mathlib

/-!
# Island nucleation with monomers, dimers and stable islands under complete condensation

Monomers land on a surface at flux Ff, diffuse at rate Dd and never desorb; Rr = Dd/Ff. Per site, nn (or x), mm and u are the densities of monomers, dimers and stable islands (trimers and larger); s1, s2, sg are their constant capture numbers. Dimers split at rate gg = s1·Dd/Ka, where Ka·nn² is the equilibrium dimer density; in the last theorem gg denotes this rate divided by Dd. Mean-field rates are s1·Dd·nn² (dimer formation), J = s2·Dd·nn·mm (nucleation) and sg·Dd·nn·u (island growth). In quasi-steady state, with island growth balancing the flux, mm = s1·Dd·nn²/(gg + s2·Dd·nn) and nn = 1/(sg·Rr·u). Integrating from u = 0 gives coverage sg²·Rr·u³/(3·s1) + sg³·Rr²·u⁴/(4·s2·Ka). Each term alone gives a power law of u against flux at fixed coverage; y and f are island density and flux divided by their values where these laws cross.
-/

open Real

namespace IslandNucleationWithMonomersDimersAnd

/-- The net rates of change of the monomer, dimer and stable-island densities, added with weights 1, 2 and 3, equal the flux minus the rate at which stable islands take up monomers. -/
theorem weighted_rate_sum_eq_flux_minus_island_growth (u nn mm Dd Ff gg s1 s2 sg : ℝ) (hu : 0 < u) (hnn : 0 < nn) (hmm : 0 < mm) (hDd : 0 < Dd)
    (hFf : 0 < Ff) (hgg : 0 < gg) (hs1 : 0 < s1) (hs2 : 0 < s2) (hsg : 0 < sg) :
    Ff - 2 * s1 * Dd * nn ^ 2 + 2 * gg * mm - s2 * Dd * nn * mm - sg * Dd * nn * u + 2 * (s1 * Dd * nn ^ 2 - gg * mm - s2 * Dd * nn * mm) + 3 * s2 * Dd * nn * mm = Ff - sg * Dd * nn * u := by
  ring

/-- With the quasi-steady dimer density and the splitting rate s1·Dd/Ka, the inverse nucleation rate is the inverse rate of dimer formation plus the inverse rate at which an equilibrium population of dimers would capture a third monomer. -/
theorem inverse_nucleation_rate_eq_sum_of_inverse_rates (nn Dd s1 s2 Ka : ℝ) (hnn : 0 < nn) (hDd : 0 < Dd) (hs1 : 0 < s1) (hs2 : 0 < s2)
    (hKa : 0 < Ka) :
    1 / (s2 * Dd * nn * s1 * Dd * nn ^ 2 / (s1 * Dd / Ka + s2 * Dd * nn)) = 1 / (s1 * Dd * nn ^ 2) + 1 / (s2 * Ka * Dd * nn ^ 3) := by
  field_simp
  ring

/-- The ratio of the quartic to the cubic term of the coverage is 3/4 times the ratio of a dimer's splitting rate to its rate of capturing a monomer, at monomer density 1/(sg·Rr·u). -/
theorem coverage_term_ratio_eq_three_quarters_splitting_over_capture (u Rr Dd s1 s2 sg Ka : ℝ) (hu : 0 < u) (hRr : 0 < Rr) (hDd : 0 < Dd) (hs1 : 0 < s1)
    (hs2 : 0 < s2) (hsg : 0 < sg) (hKa : 0 < Ka) :
    sg ^ 3 * Rr ^ 2 * u ^ 4 / (4 * s2 * Ka) / (sg ^ 2 * Rr * u ^ 3 / (3 * s1)) = 3 / 4 * (s1 * Dd / Ka) / (s2 * Dd / (sg * Rr * u)) := by
  field_simp

/-- With the reduced flux given by f = y²(y + √(y² + 4))/2, the share y⁴/f² of the quartic term in the coverage equals 4/(y + √(y² + 4))². -/
theorem quartic_term_weight_in_reduced_island_density (y : ℝ) (hy : 0 < y) :
    y ^ 4 / (y ^ 2 * (y + √(y ^ 2 + 4)) / 2) ^ 2 = 4 / (y + √(y ^ 2 + 4)) ^ 2 := by
  field_simp
  ring

/-- The logarithmic slope of the quasi-steady dimer density s1·x²/(gg + s2·x) against the monomer density x is 1 + gg/(gg + s2·x). Here gg is the dimer splitting rate divided by the diffusion rate. -/
theorem log_slope_of_dimer_density_against_monomer_density (x gg s1 s2 : ℝ) (hx : 0 < x) (hgg : 0 < gg) (hs1 : 0 < s1) (hs2 : 0 < s2) :
    x * deriv (fun x ↦ log (s1 * x ^ 2 / (gg + s2 * x))) x = 1 + gg / (gg + s2 * x) := by
  have hder : HasDerivAt (fun x ↦ log (s1 * x ^ 2 / (gg + s2 * x))) _ x :=
    ((((hasDerivAt_id' _).fun_pow 2).const_mul s1).fun_div (((hasDerivAt_id' _).const_mul s2).const_add gg) (by positivity)).log (by positivity)
  rw [hder.deriv]
  field_simp
  ring

end IslandNucleationWithMonomersDimersAnd
